import Mathlib

/-!
# Penney–Dirac bond orders and partition function of a four-spin model of butadiene

Butadiene is modelled as a chain of four π-electron spins with the valence bond Hamiltonian H = Q + Σ K_rs P_rs, summed over bonded pairs, where Q is a constant and P_rs exchanges spins r and s. Both terminal bonds have coupling K > 0 and the central bond has coupling lam·K, with lam > 0. The Penney–Dirac bond order is −(4/3)⟨s_r·s_s⟩, with spins in units of ħ.

The following expressions are taken as given. The singlet energies are Q ∓ K·Rl, where Rl = √(lam² − 2·lam + 4). The ground-state terminal and central bond orders are pt = (1 + (4 − lam)/Rl)/3 and pc = (1 + 2(lam − 1)/Rl)/3. With x = K/(k_B·T) at temperature T and energies measured from Q, the partition function is

Z = 2cosh(x·Rl) + 6exp(−x)·cosh(x·√(1 + lam²)) + 3exp(−lam·x) + 5exp(−(2 + lam)·x).
-/

open Real

namespace PenneyDiracBondOrdersAndPartition

/-- The ground-state central bond order minus the terminal bond order equals (lam − 2)/Rl. -/
theorem central_minus_terminal_bond_order (lam Rl pc pt : ℝ) (hlam : 0 < lam) (hne : Rl ≠ 0) (eRl : Rl = √(lam ^ 2 - 2 * lam + 4))
    (epc : pc = (1 + 2 * (lam - 1) / Rl) / 3) (ept : pt = (1 + (4 - lam) / Rl) / 3) :
    pc - pt = (lam - 2) / Rl := by
  subst ept epc eRl
  ring

/-- At x = 0 (infinite temperature), the derivative of ln Z with respect to x at fixed coupling ratio lam equals −(2 + lam)/2. -/
theorem deriv_log_partition_function_at_infinite_temperature (lam : ℝ) (hlam : 0 < lam) :
    deriv (fun x ↦ log (2 * cosh (x * √(lam ^ 2 - 2 * lam + 4)) + 6 * exp (-x) * cosh (x * √(1 + lam ^ 2)) + 3 * exp ((-lam) * x) + 5 * exp ((-(2 + lam)) * x))) 0 = (-(2 + lam)) / 2 := by
  have hder : HasDerivAt (fun x ↦ log (2 * cosh (x * √(lam ^ 2 - 2 * lam + 4)) + 6 * exp (-x) * cosh (x * √(1 + lam ^ 2)) + 3 * exp ((-lam) * x) + 5 * exp ((-(2 + lam)) * x))) _ 0 :=
    ((((((hasDerivAt_id' _).mul_const (√(lam ^ 2 - 2 * lam + 4))).cosh.const_mul 2).fun_add (((hasDerivAt_id' _).fun_neg.exp.const_mul 6).fun_mul ((hasDerivAt_id' _).mul_const (√(1 + lam ^ 2))).cosh)).fun_add (((hasDerivAt_id' _).const_mul (-lam)).exp.const_mul 3)).fun_add (((hasDerivAt_id' _).const_mul (-(2 + lam))).exp.const_mul 5)).log (by positivity)
  rw [hder.deriv]
  simp
  ring

end PenneyDiracBondOrdersAndPartition
